import Mathlib

/-!
# Sensitivity of the linear breakdown voltage of a strongly attaching gas

In a strongly attaching gas at pressure p and field E, the ionization coefficient minus the attachment coefficient is assumed to be α − η = k(E − Ec), with critical field Ec = x₀p and positive constants k and x₀. Breakdown occurs when one electron multiplies to exp(K) electrons, with K > 0. Diffusion, detachment, electrode emission and space charge are neglected. A uniform static gap of width d then breaks down at the voltage V = Ec·d + K/k.

In the theorems, U = Ec·d = x₀pd is the voltage that balances ionization and attachment, and B = K/k is the intercept voltage, so V = U + B. The variable q = U/B = kx₀pd/K is the gap width in units of the length K/(kx₀p), so V/B = 1 + q. The function log is the natural logarithm.
-/

open Real

namespace SensitivityOfTheLinearBreakdownVoltage

/-- For a reduced gap width q > 0, the logarithmic derivative of the reduced breakdown voltage 1 + q with respect to q, that is q · d log(1 + q)/dq, equals q/(1 + q). -/
theorem log_derivative_of_reduced_voltage_wrt_reduced_gap (q : ℝ) (hq : 0 < q) :
    q * deriv (fun q ↦ log (1 + q)) q = q / (1 + q) := by
  have hder : HasDerivAt (fun q ↦ log (1 + q)) _ q :=
    ((hasDerivAt_id' _).const_add 1).log (by positivity)
  rw [hder.deriv]
  ring

/-- For positive U and B, the logarithmic derivative of the breakdown voltage U + B with respect to the intercept B at fixed U, that is B · d log(U + B)/dB, equals 1/(1 + U/B). -/
theorem log_derivative_of_breakdown_voltage_wrt_intercept (U B : ℝ) (hU : 0 < U) (hB : 0 < B) :
    B * deriv (fun B ↦ log (U + B)) B = 1 / (1 + U / B) := by
  have hder : HasDerivAt (fun B ↦ log (U + B)) _ B :=
    ((hasDerivAt_id' _).const_add U).log (by positivity)
  rw [hder.deriv]
  field_simp
  ring

end SensitivityOfTheLinearBreakdownVoltage
